import Mathlib

/-!
# Screened atoms in effective-medium theory: neutral sphere and screening radius

In effective-medium theory an atom is embedded in an electron gas of uniform density n̄, which screens it completely. Hartree atomic units are used.

A metal atom of ionic charge Z is assumed to induce the potential Z·exp(−lm·r)/r at distance r, where lm is the inverse screening length, held constant. In the crystal each atom occupies a neutral sphere of radius s. By neutrality and Gauss's law, (4πs³/3)·n̄ equals −s² times the radial derivative of this potential at r = s. Hence n̄ is proportional to (1 + lm·s)·exp(−lm·s)/s³. The quantity η = −d(ln n̄)/ds, taken at the equilibrium radius, enters the bulk modulus.

For hydrogen, the screening electron is assumed to fill a sphere of radius Rr uniformly. The induced potential inside is 1/r − 3/(2·Rr) + r²/(2·Rr³).
-/

open Real

namespace ScreenedAtomsInEffectiveMediumTheory

/-- For positive s and lm, −s² times the radial derivative of the screened potential exp(−lm·r)/r at r = s equals (1 + lm·s)·exp(−lm·s). By Gauss's law, this is the net charge of the ion and its screening cloud within radius s, per unit ionic charge. -/
theorem screened_potential_enclosed_charge (s lm : ℝ) (hs : 0 < s) (hlm : 0 < lm) :
    (-s ^ 2) * deriv (fun s ↦ exp ((-lm) * s) / s) s = (1 + lm * s) * exp ((-lm) * s) := by
  have hder : HasDerivAt (fun s ↦ exp ((-lm) * s) / s) _ s :=
    ((hasDerivAt_id' _).const_mul (-lm)).exp.fun_div (hasDerivAt_id' _) (by positivity)
  rw [hder.deriv]
  field_simp
  ring

/-- For positive s and fixed positive lm, minus the logarithmic derivative with respect to s of (1 + lm·s)·exp(−lm·s)/s³, the neutral-sphere density n̄ up to a constant factor, equals 3/s + lm²·s/(1 + lm·s). -/
theorem neutral_sphere_density_log_derivative (s lm : ℝ) (hs : 0 < s) (hlm : 0 < lm) :
    -deriv (fun s ↦ log ((1 + lm * s) * exp ((-lm) * s) / s ^ 3)) s = 3 / s + lm ^ 2 * s / (1 + lm * s) := by
  have hder : HasDerivAt (fun s ↦ log ((1 + lm * s) * exp ((-lm) * s) / s ^ 3)) _ s :=
    (((((hasDerivAt_id' _).const_mul lm).const_add 1).fun_mul ((hasDerivAt_id' _).const_mul (-lm)).exp).fun_div ((hasDerivAt_id' _).fun_pow 3) (by positivity)).log (by positivity)
  rw [hder.deriv]
  field_simp
  ring

/-- At r = Rr > 0, the terms 1/r and r²/(2·Rr³) add up to 3/(2·Rr), so the interior expression for the potential of screened hydrogen is zero at the surface of the screening sphere. -/
theorem hydrogen_potential_vanishes_at_screening_radius (Rr : ℝ) (hRr : 0 < Rr) :
    1 / Rr + Rr ^ 2 / (2 * Rr ^ 3) = 3 / (2 * Rr) := by
  field_simp
  ring

end ScreenedAtomsInEffectiveMediumTheory
